import Mathlib

/-!
# Charge transfer in a two-orbital donor-acceptor complex

A host molecule and a dopant molecule form a complex in which the host HOMO and the dopant LUMO mix. The two orbitals are orthonormal, and two independent electrons fill the lower hybrid orbital in the ground state. EH and EL are the energies of the host HOMO and the dopant LUMO before mixing, and D = EL − EH is their separation, which may have either sign. The coupling t is the matrix element of the one-electron Hamiltonian between the two orbitals, taken as positive here. S = √(D² + 4t²) is the energy gap between the two hybrid orbitals. The ground-state energy is EH + EL − S. The transferred charge, 1 − D/S, is the mean number of electrons in the dopant LUMO, counted over both spins.
-/

open Real

namespace ChargeTransferInATwoOrbital

/-- The derivative of the ground-state energy with respect to the dopant level EL, at fixed EH and t, equals the expression for the transferred charge. -/
theorem deriv_ground_state_energy_wrt_dopant_level (EH EL t : ℝ) (ht : 0 < t) (hne : √((EL - EH) ^ 2 + 4 * t ^ 2) ≠ 0) :
    deriv (fun EL ↦ EH + EL - √((EL - EH) ^ 2 + 4 * t ^ 2)) EL = 1 - (EL - EH) / √((EL - EH) ^ 2 + 4 * t ^ 2) := by
  have hder : HasDerivAt (fun EL ↦ EH + EL - √((EL - EH) ^ 2 + 4 * t ^ 2)) _ EL :=
    ((hasDerivAt_id' _).const_add EH).fun_sub (((((hasDerivAt_id' _).sub_const EH).fun_pow 2).add_const (4 * t ^ 2)).sqrt (by positivity))
  rw [hder.deriv]
  ring

/-- The derivative of the transferred charge with respect to the coupling t, at fixed separation D, is 4Dt/S³. -/
theorem deriv_transferred_charge_wrt_coupling (D t S : ℝ) (ht : 0 < t) (hne : √(D ^ 2 + 4 * t ^ 2) ≠ 0) (hne1 : S ^ 3 ≠ 0)
    (eS : S = √(D ^ 2 + 4 * t ^ 2)) :
    deriv (fun t ↦ 1 - D / √(D ^ 2 + 4 * t ^ 2)) t = 4 * D * t / S ^ 3 := by
  subst eS
  have hder : HasDerivAt (fun t ↦ 1 - D / √(D ^ 2 + 4 * t ^ 2)) _ t :=
    ((hasDerivAt_const _ D).fun_div (((((hasDerivAt_id' _).fun_pow 2).const_mul 4).const_add (D ^ 2)).sqrt (by positivity)) hne).const_sub 1
  rw [hder.deriv]
  ring

end ChargeTransferInATwoOrbital
